import Mathlib

/-!
# Oxide loss under a polysilicon film in a two-step plasma etch

A plasma etches polysilicon of uniform thickness Hs off an oxide-covered wafer. A main step (centre polysilicon rate rM, polysilicon-to-oxide selectivity sM) switches instantaneously at time tS to a landing step (rL, sL). Both share one relative rate map: 1 at the centre, gr at a given radius, and gE = 1 − dd at the edge, dd being the fractional rate drop. Only exposed oxide is attacked, and it is never etched through. Etching stops when the edge clears, so the centre receives the excess polysilicon-equivalent depth Hs/gE − Hs.

For an early switch, tS ≤ Hs/rM, a point with relative rate gr clears at time tS + (Hs/gr − rM·tS)/rL and loses oxide depth (Hs/sL)(gr/gE − 1). For a late switch, Hs/rM < tS ≤ Hs/(gE·rM), the centre loses (rM·tS − Hs)/sM + (Hs/gE − rM·tS)/sL. The theorems take these expressions as given.
-/

open Real

namespace OxideLossUnderAPolysiliconFilm

/-- For an early switch, the clearing time at the edge minus that at a point with relative rate gr equals (Hs/rL)(1/gE − 1/gr). This oxide exposure time contains neither tS nor rM. -/
theorem oxide_exposure_time_independent_of_switch_time (Hs rM rL gr gE tS : ℝ) (hHs : 0 < Hs) (hrM : 0 < rM) (hrL : 0 < rL) (hgr : 0 < gr)
    (hgE : 0 < gE) (htS : 0 < tS) :
    tS + (Hs / gE - rM * tS) / rL - (tS + (Hs / gr - rM * tS) / rL) = Hs / rL * (1 / gE - 1 / gr) := by
  ring

/-- The early-switch oxide loss at the centre, (Hs/sL)(1/(1 − dd) − 1), equals (Hs/sL)·dd/(1 − dd). -/
theorem centre_oxide_loss_in_terms_of_edge_rate_drop (Hs sL dd : ℝ) (hHs : 0 < Hs) (hsL : 0 < sL) (hdd : 0 < dd) (hne : 1 - dd ≠ 0) :
    Hs / sL * (1 / (1 - dd) - 1) = Hs / sL * dd / (1 - dd) := by
  field_simp
  ring

/-- At tS = Hs/rM, when the main step just clears the centre, the late-switch expression for the centre oxide loss equals the excess depth Hs/gE − Hs divided by the landing-step selectivity sL. -/
theorem loss_for_switch_at_centre_clearing_eq_excess_over_landing_selectivity (Hs rM sM sL gE : ℝ) (hHs : 0 < Hs) (hrM : 0 < rM) (hsM : 0 < sM) (hsL : 0 < sL)
    (hgE : 0 < gE) :
    (rM * (Hs / rM) - Hs) / sM + (Hs / gE - rM * (Hs / rM)) / sL = (Hs / gE - Hs) / sL := by
  field_simp
  ring

/-- The derivative of the late-switch expression for the centre oxide loss with respect to the switch time tS is rM(1/sM − 1/sL). -/
theorem slope_of_late_switch_centre_loss (Hs rM sM sL gE tS : ℝ) (hHs : 0 < Hs) (hrM : 0 < rM) (hsM : 0 < sM) (hsL : 0 < sL)
    (hgE : 0 < gE) (htS : 0 < tS) :
    deriv (fun tS ↦ (rM * tS - Hs) / sM + (Hs / gE - rM * tS) / sL) tS = rM * (1 / sM - 1 / sL) := by
  have hder : HasDerivAt (fun tS ↦ (rM * tS - Hs) / sM + (Hs / gE - rM * tS) / sL) _ tS :=
    ((((hasDerivAt_id' _).const_mul rM).sub_const Hs).div_const sM).fun_add ((((hasDerivAt_id' _).const_mul rM).const_sub (Hs / gE)).div_const sL)
  rw [hder.deriv]
  ring

/-- At tS = Hs/(gE·rM), when the main step just clears the edge, the late-switch expression for the centre oxide loss equals the excess depth Hs/gE − Hs divided by the main-step selectivity sM. -/
theorem loss_for_switch_at_edge_clearing_eq_excess_over_main_selectivity (Hs rM sM sL gE : ℝ) (hHs : 0 < Hs) (hrM : 0 < rM) (hsM : 0 < sM) (hsL : 0 < sL)
    (hgE : 0 < gE) :
    (rM * (Hs / (gE * rM)) - Hs) / sM + (Hs / gE - rM * (Hs / (gE * rM))) / sL = (Hs / gE - Hs) / sM := by
  field_simp
  ring

end OxideLossUnderAPolysiliconFilm
